import Mathlib

/-!
# BCS density of states: the surplus above the gap and its cutoff energy

A homogeneous superconductor is described by the mean-field BCS Hamiltonian with a real, constant gap Δ > 0 and a constant normal density of states N₀ in an infinitely wide band. Energies are measured from the chemical potential. The density of states divided by N₀ is n = 0 inside the gap and n = E/√(E² − Δ²) for E > Δ. The N₀Δ states per spin and volume removed from the positive half of the gap reappear as a surplus above it.

The symbol w is the reduced energy E/Δ, so that n = w/√(w² − 1) above the gap. The symbol q is the fraction of the surplus lying above a cutoff energy E_c; it obeys E_c/Δ − q = √((E_c/Δ)² − 1). The theorems are algebraic identities for these expressions.
-/

open Real

namespace BcsDensityOfStatesTheSurplus

/-- At a reduced energy w above the gap, the relative excess of the density of states, n − 1 = w/√(w² − 1) − 1, equals 1/[√(w² − 1)·(w + √(w² − 1))]. -/
theorem excess_density_of_states_closed_form (w : ℝ) (hw : 0 < w) (hne : √(w ^ 2 - 1) ≠ 0)
    (hne1 : √(w ^ 2 - 1) * (w + √(w ^ 2 - 1)) ≠ 0) :
    w / √(w ^ 2 - 1) - 1 = 1 / (√(w ^ 2 - 1) * (w + √(w ^ 2 - 1))) := by
  grind

/-- For q > 0, the reduced cutoff E_c/Δ = (q + 1/q)/2 satisfies (E_c/Δ − q)² = (E_c/Δ)² − 1. This is the squared form of the condition that a fraction q of the surplus lies above E_c. -/
theorem cutoff_energy_satisfies_squared_surplus_fraction_condition (q : ℝ) (hq : 0 < q) :
    ((q + 1 / q) / 2 - q) ^ 2 = ((q + 1 / q) / 2) ^ 2 - 1 := by
  field_simp
  ring

end BcsDensityOfStatesTheSurplus
